import Mathlib

/-!
# Steady dishing of oxide beside nitride in chemical mechanical polishing

A slurry polishes oxide trenches beside nitride, and the oxide surface lies below the nitride surface by a depth called the dishing. The pad acts as independent springs and touches both materials. Each removal rate is proportional to local pressure and sliding speed (Preston's law).

p is the mean pressure on the pattern, q the pad stiffness (pressure per compression), s the ratio of oxide to nitride removal rate at equal pressure and speed, and f the area fraction of oxide. g = f + (1 − f)·s is a shorthand. Equal removal rates give the steady dishing dss = (p/q)·(s − 1)/g, the oxide pressure p/g and the nitride pressure s·p/g. w is the Preston constant of nitride times the sliding speed, t the polishing time, and dt the dishing at time t after a start without dishing.
-/

open Real

namespace SteadyDishingOfOxideBesideNitride

/-- The steady dishing equals p/q divided by the sum of the nitride area fraction 1 − f and the selectivity term 1/(s − 1). -/
theorem steady_dishing_eq_with_separate_selectivity_term (p q s f g dss : ℝ) (hp : 0 < p) (hq : 0 < q) (hs : 0 < s) (hf : 0 < f) (hne : g ≠ 0)
    (hne1 : 1 - f + 1 / (s - 1) ≠ 0) (hne2 : s - 1 ≠ 0) (eg : g = f + (1 - f) * s)
    (edss : dss = p / q * (s - 1) / g) :
    dss = p / q / (1 - f + 1 / (s - 1)) := by
  subst edss eg
  field_simp
  ring

/-- The steady dishing equals p/(q·(1 − f)) times one minus the ratio 1/g of oxide pressure to mean pressure. -/
theorem steady_dishing_eq_from_oxide_pressure_share (p q s f g dss : ℝ) (hp : 0 < p) (hq : 0 < q) (hs : 0 < s) (hf : 0 < f) (hne : g ≠ 0)
    (hne1 : q * (1 - f) ≠ 0) (eg : g = f + (1 - f) * s) (edss : dss = p / q * (s - 1) / g) :
    dss = p / (q * (1 - f)) * (1 - 1 / g) := by
  subst edss eg
  grind

/-- The steady nitride pressure s·p/g equals the steady dishing times the pad stiffness and the factor s/(s − 1). -/
theorem steady_nitride_pressure_eq_from_dishing (p q s f g dss : ℝ) (hp : 0 < p) (hq : 0 < q) (hs : 0 < s) (hf : 0 < f) (hne : g ≠ 0)
    (hne1 : s - 1 ≠ 0) (eg : g = f + (1 - f) * s) (edss : dss = p / q * (s - 1) / g) :
    s * p / g = s / (s - 1) * q * dss := by
  subst edss eg
  field_simp

/-- The derivative of the steady dishing with respect to the selectivity s, at fixed pressure, stiffness and oxide fraction, is (p/q)/g². -/
theorem deriv_steady_dishing_wrt_selectivity (p q s f g : ℝ) (hp : 0 < p) (hq : 0 < q) (hs : 0 < s) (hf : 0 < f)
    (hne : f + (1 - f) * s ≠ 0) (hne1 : g ^ 2 ≠ 0) (eg : g = f + (1 - f) * s) :
    deriv (fun s ↦ p / q * (s - 1) / (f + (1 - f) * s)) s = p / q / g ^ 2 := by
  subst eg
  have hder : HasDerivAt (fun s ↦ p / q * (s - 1) / (f + (1 - f) * s)) _ s :=
    (((hasDerivAt_id' _).sub_const 1).const_mul (p / q)).fun_div (((hasDerivAt_id' _).const_mul (1 - f)).const_add f) hne
  rw [hder.deriv]
  ring

/-- The derivative of the steady dishing with respect to the oxide fraction f, at fixed pressure, stiffness and selectivity, is (p/q)·(s − 1)²/g². -/
theorem deriv_steady_dishing_wrt_oxide_fraction (p q s f g : ℝ) (hp : 0 < p) (hq : 0 < q) (hs : 0 < s) (hf : 0 < f)
    (hne : f + (1 - f) * s ≠ 0) (hne1 : g ^ 2 ≠ 0) (eg : g = f + (1 - f) * s) :
    deriv (fun f ↦ p / q * (s - 1) / (f + (1 - f) * s)) f = p / q * (s - 1) ^ 2 / g ^ 2 := by
  subst eg
  have hder : HasDerivAt (fun f ↦ p / q * (s - 1) / (f + (1 - f) * s)) _ f :=
    (hasDerivAt_const _ (p / q * (s - 1))).fun_div ((hasDerivAt_id' _).fun_add (((hasDerivAt_id' _).const_sub 1).mul_const s)) hne
  rw [hder.deriv]
  ring

/-- The dishing dss·(1 − exp(−t·w·q·g)) satisfies the growth equation: its time derivative is w·((s − 1)·p − g·q·dt). -/
theorem exponential_dishing_satisfies_growth_equation (p q s w t f g dss dt : ℝ) (hp : 0 < p) (hq : 0 < q) (hs : 0 < s) (hw : 0 < w)
    (ht : 0 < t) (hf : 0 < f) (hne : g ≠ 0) (hne1 : f + (1 - f) * s ≠ 0)
    (eg : g = f + (1 - f) * s) (edss : dss = p / q * (s - 1) / g)
    (edt : dt = dss * (1 - exp ((-t) * w * q * g))) :
    deriv (fun t ↦ p / q * (s - 1) / (f + (1 - f) * s) * (1 - exp ((-t) * w * q * (f + (1 - f) * s)))) t = w * ((s - 1) * p - g * q * dt) := by
  subst edt edss eg
  have hder : HasDerivAt (fun t ↦ p / q * (s - 1) / (f + (1 - f) * s) * (1 - exp ((-t) * w * q * (f + (1 - f) * s)))) _ t :=
    (((((hasDerivAt_id' _).fun_neg.mul_const w).mul_const q).mul_const (f + (1 - f) * s)).exp.const_sub 1).const_mul (p / q * (s - 1) / (f + (1 - f) * s))
  rw [hder.deriv]
  grind

end SteadyDishingOfOxideBesideNitride
